import Mathlib

/-!
# Channel-surface field in a cylindrical memory cell

A memory cell is modelled as a straight cylinder: a channel of radius r, a dielectric shell of thickness t and a surrounding gate. Channel and gate surfaces are coaxial equipotentials, with the channel at zero potential and the gate at U, the voltage across the whole dielectric. The field is radial, and the dielectric is uncharged and has uniform permittivity. The coordinate rho is the distance from the axis, and x = t/r.

In the two-layer cell, the shell consists of an inner layer of thickness p and an outer layer of thickness q, each of uniform permittivity, with no charge at their interface. Here k is the permittivity of the inner layer divided by that of the outer layer.

"Field" means the field magnitude in the dielectric at the channel surface. A logarithmic derivative is d ln(quantity)/d ln(variable).
-/

open Real

namespace ChannelSurfaceFieldInACylindrical

/-- The potential U ln(rho/r)/ln(1 + t/r) has the slope U/(r ln(1 + t/r)) with respect to rho at the channel surface, rho = r. -/
theorem channel_surface_field_from_potential (r t U : ℝ) (hr : 0 < r) (ht : 0 < t) (hU : 0 < U) (hne : log (1 + t / r) ≠ 0)
    (hne1 : r * log (1 + t / r) ≠ 0) :
    deriv (fun rho ↦ U * log (rho / r) / log (1 + t / r)) r = U / (r * log (1 + t / r)) := by
  have hder : HasDerivAt (fun rho ↦ U * log (rho / r) / log (1 + t / r)) _ r :=
    ((((hasDerivAt_id' _).div_const r).log (by positivity)).const_mul U).div_const (log (1 + t / r))
  rw [hder.deriv]
  field_simp

/-- For the field U/(r ln((r + t)/r)), the logarithmic derivative with respect to the channel radius, at fixed shell thickness and voltage, is −1 + (t/(r + t))/ln((r + t)/r). -/
theorem field_sensitivity_to_channel_radius (r t U : ℝ) (hr : 0 < r) (ht : 0 < t) (hU : 0 < U) (hne : r * log ((r + t) / r) ≠ 0)
    (hne1 : log ((r + t) / r) ≠ 0) :
    r * deriv (fun r ↦ log (U / (r * log ((r + t) / r)))) r = (-1) + t / (r + t) / log ((r + t) / r) := by
  have hder : HasDerivAt (fun r ↦ log (U / (r * log ((r + t) / r)))) _ r :=
    ((hasDerivAt_const _ U).fun_div ((hasDerivAt_id' _).fun_mul ((((hasDerivAt_id' _).add_const t).fun_div (hasDerivAt_id' _) (by positivity)).log (by positivity))) hne).log (by positivity)
  rw [hder.deriv]
  field_simp
  ring

/-- The field depends on the shell thickness through the factor 1/ln(1 + t/r). At fixed channel radius, the logarithmic derivative of this factor with respect to t is −(t/(r + t))/ln(1 + t/r). -/
theorem thickness_sensitivity_of_field_factor (r t : ℝ) (hr : 0 < r) (ht : 0 < t) (hne : log (1 + t / r) ≠ 0) :
    t * deriv (fun t ↦ log (1 / log (1 + t / r))) t = (-(t / (r + t))) / log (1 + t / r) := by
  have hder : HasDerivAt (fun t ↦ log (1 / log (1 + t / r))) _ t :=
    ((hasDerivAt_const _ 1).fun_div ((((hasDerivAt_id' _).div_const r).const_add 1).log (by positivity)) hne).log (by positivity)
  rw [hder.deriv]
  field_simp
  ring

/-- With S the logarithmic derivative of the single-shell field with respect to the channel radius, 1/(1 + S) equals (1 + x) ln(1 + x)/x. The derivative of this expression with respect to x is (x − ln(1 + x))/x². -/
theorem deriv_inverse_of_one_plus_sensitivity (x : ℝ) (hx : 0 < x) :
    deriv (fun x ↦ (1 + x) * log (1 + x) / x) x = (x - log (1 + x)) / x ^ 2 := by
  have hder : HasDerivAt (fun x ↦ (1 + x) * log (1 + x) / x) _ x :=
    (((hasDerivAt_id' _).const_add 1).fun_mul (((hasDerivAt_id' _).const_add 1).log (by positivity))).fun_div (hasDerivAt_id' _) (by positivity)
  rw [hder.deriv]
  field_simp
  ring

/-- For the two-layer cell with the field U/(r G), where G = ln((r + p)/r) + k ln((r + p + q)/(r + p)), the logarithmic derivative with respect to the channel radius, at fixed layer thicknesses, permittivity ratio and voltage, is −1 + [p/(r + p) + k r q/((r + p)(r + p + q))]/G. -/
theorem two_layer_field_sensitivity_to_channel_radius (r U p q k : ℝ) (hr : 0 < r) (hU : 0 < U) (hp : 0 < p) (hq : 0 < q) (hk : 0 < k)
    (hne : r * (log ((r + p) / r) + k * log ((r + p + q) / (r + p))) ≠ 0)
    (hne1 : log ((r + p) / r) + k * log ((r + p + q) / (r + p)) ≠ 0) :
    r * deriv (fun r ↦ log (U / (r * (log ((r + p) / r) + k * log ((r + p + q) / (r + p)))))) r = (-1) + (p / (r + p) + k * r * q / ((r + p) * (r + p + q))) / (log ((r + p) / r) + k * log ((r + p + q) / (r + p))) := by
  have hder : HasDerivAt (fun r ↦ log (U / (r * (log ((r + p) / r) + k * log ((r + p + q) / (r + p)))))) _ r :=
    ((hasDerivAt_const _ U).fun_div ((hasDerivAt_id' _).fun_mul (((((hasDerivAt_id' _).add_const p).fun_div (hasDerivAt_id' _) (by positivity)).log (by positivity)).fun_add ((((((hasDerivAt_id' _).add_const p).add_const q).fun_div ((hasDerivAt_id' _).add_const p) (by positivity)).log (by positivity)).const_mul k))) hne).log (by positivity)
  rw [hder.deriv]
  field_simp
  ring

end ChannelSurfaceFieldInACylindrical
